import Mathlib

/-!
# Free protons in a bath of sulfuric acid and a metal sulfate

A bath contains sulfuric acid at concentration A and copper or cobalt sulfate at concentration C. The first dissociation of the acid is complete, the metal ion stays free, and water adds nothing to the balances. K is the equilibrium quotient [H⁺][SO₄²⁻]/[HSO₄⁻].

The free proton concentration h = [H⁺] satisfies h² + (C − A + K)h − 2AK = 0; D is the discriminant of this quadratic and hf its positive root. Alternatively, let x be the concentration of bisulfate that has dissociated, counted from the state in which each H₂SO₄ has given up exactly one proton. At equilibrium x² + Bx + A(C − K) = 0, with B = A + C + K; w is the square root of the discriminant of this quadratic, and rp is its larger root.
-/

open Real

namespace FreeProtonsInABathOf

/-- The quadratic for the extent of bisulfate dissociation has the same discriminant as the quadratic for the free proton concentration. -/
theorem discriminants_of_proton_and_extent_quadratics_agree (A C K B D : ℝ) (hA : 0 < A) (hC : 0 < C) (hK : 0 < K) (eB : B = A + C + K)
    (eD : D = (C - A + K) ^ 2 + 8 * A * K) :
    B ^ 2 - 4 * A * (C - K) = D := by
  subst eD eB
  ring

/-- The sulfuric acid concentration plus the larger root of the quadratic for the extent of dissociation equals the positive root of the quadratic for the free proton concentration. -/
theorem acid_concentration_add_extent_eq_free_proton_concentration (A C K D hf B w rp : ℝ) (hA : 0 < A) (hC : 0 < C) (hK : 0 < K)
    (eD : D = (C - A + K) ^ 2 + 8 * A * K) (ehf : hf = (A - C - K + √D) / 2)
    (eB : B = A + C + K) (ew : w = √(B ^ 2 - 4 * A * (C - K))) (erp : rp = ((-B) + w) / 2) :
    A + rp = hf := by
  subst erp ew eB ehf eD
  ring

/-- At fixed A and K, the derivative of the free proton concentration with respect to the metal sulfate concentration C is −hf/√D. -/
theorem deriv_free_proton_concentration_wrt_metal_sulfate (A C K D hf : ℝ) (hA : 0 < A) (hC : 0 < C) (hK : 0 < K) (hne : √D ≠ 0)
    (eD : D = (C - A + K) ^ 2 + 8 * A * K) (ehf : hf = (A - C - K + √D) / 2) :
    deriv (fun C ↦ (A - C - K + √((C - A + K) ^ 2 + 8 * A * K)) / 2) C = (-hf) / √D := by
  subst ehf eD
  have hder : HasDerivAt (fun C ↦ (A - C - K + √((C - A + K) ^ 2 + 8 * A * K)) / 2) _ C :=
    ((((hasDerivAt_id' _).const_sub A).sub_const K).fun_add ((((((hasDerivAt_id' _).sub_const A).add_const K).fun_pow 2).add_const (8 * A * K)).sqrt (by positivity))).div_const 2
  rw [hder.deriv]
  field_simp
  ring

/-- At fixed A and C, the derivative of the free proton concentration with respect to the equilibrium quotient K is (2A − hf)/√D. -/
theorem deriv_free_proton_concentration_wrt_equilibrium_quotient (A C K D hf : ℝ) (hA : 0 < A) (hC : 0 < C) (hK : 0 < K) (hne : √D ≠ 0)
    (eD : D = (C - A + K) ^ 2 + 8 * A * K) (ehf : hf = (A - C - K + √D) / 2) :
    deriv (fun K ↦ (A - C - K + √((C - A + K) ^ 2 + 8 * A * K)) / 2) K = (2 * A - hf) / √D := by
  subst ehf eD
  have hder : HasDerivAt (fun K ↦ (A - C - K + √((C - A + K) ^ 2 + 8 * A * K)) / 2) _ K :=
    (((hasDerivAt_id' _).const_sub (A - C)).fun_add (((((hasDerivAt_id' _).const_add (C - A)).fun_pow 2).fun_add ((hasDerivAt_id' _).const_mul (8 * A))).sqrt (by positivity))).div_const 2
  rw [hder.deriv]
  field_simp
  ring

end FreeProtonsInABathOf
